# For U > 0, the x-integrated interband σ_z spectrum of xσ_z + Uσ_x diverges as the gap w decreases to 2U

Let $H(x)=x\sigma_z+U\sigma_x$, with $x$ real, $U>0$ and $\sigma_x,\sigma_z$ the usual Pauli matrices. At each $x$, take normalized lower and upper eigenvectors $l,u$ with energies $E_-<E_+$. Let $W(w)$ be the integral of $|\langle l|\sigma_z|u\rangle|^2$ over all $x$ with $E_+-E_-\le w$.

I believe that $W$ vanishes up to $w=2U$ and that above it the spectrum, meaning the derivative of $W$, is

$$W'(w)=\frac{4U^2}{w\sqrt{w^2-4U^2}}.$$

Can this be derived from the eigenvectors themselves, whatever their phases, and checked by a proof assistant?

## From the eigenvalue equation to the inverse-square-root edge

Yes. Write a normalized eigenvector as $v=(v_0,v_1)$, with energy $E$. Since $H^2=(x^2+U^2)I$, we have $E^2=x^2+U^2$. The first row of $Hv=Ev$ gives $Uv_1=(E-x)v_0$. Taking squared moduli and using $|v_0|^2+|v_1|^2=1$,

$$U^2=[U^2+(E-x)^2]\,|v_0|^2=2E(E-x)|v_0|^2.$$

With $\varepsilon=\sqrt{x^2+U^2}$, ordering forces $E_\pm=\pm\varepsilon$, so the gap is $2\varepsilon$. The component ratios give

$$U^2l_1^*u_1=(E_--x)(E_+-x)l_0^*u_0=-U^2l_0^*u_0,$$

hence $\langle l|\sigma_z|u\rangle=l_0^*u_0-l_1^*u_1=2l_0^*u_0$. Multiplying the weight relations for $l$ and $u$ gives $4\varepsilon^2U^2|l_0|^2|u_0|^2=U^4$, so

$$|\langle l|\sigma_z|u\rangle|^2=\frac{U^2}{x^2+U^2}.$$

For $w\ge2U$, the gap is at most $w$ exactly when $|x|\le a$, where $a=\sqrt{w^2/4-U^2}$. Therefore

$$W(w)=\int_{-a}^{a}\frac{U^2}{x^2+U^2}\,dx=2U\arctan\frac aU.$$

This is zero at $w=2U$; below that, the region is empty. For $w>2U$, $da/dw=w/(4a)$ and $U^2+a^2=w^2/4$, so

$$W'(w)=\frac{2U^2}{U^2+a^2}\,\frac{w}{4a}=\frac{2U^2}{wa}=\frac{4U^2}{w\sqrt{w^2-4U^2}}.$$

The denominator tends to $0^+$ at the edge, which gives the divergence. As $w\to\infty$, the arctangent tends to $\pi/2$ and $W\to\pi U$.

If you use a delta function in the gap instead, count both crossings, $x=\pm a$. Keeping only one halves the spectrum, and its integral then misses the total $\pi U$ by the same factor.

## Bands without a chosen phase

In the file, `Bands U` holds two real energy functions and two complex eigenvectors at every $x$, with normalization and strict ordering as hypotheses. Neither continuity in $x$ nor a phase convention is required. `gap`, `strength` and `integrated` are defined from these data, the last with Lebesgue measure $dx$. The theorems hold for every such choice, and `standardBands` supplies one for each $U>0$.

The quantities $x$, $U$ and $w$ share one energy unit. The model has one parameter $x$ running over the whole line, a real constant coupling, and no occupations, broadening or optical prefactors.

In Lean 4 with Mathlib:

```lean
import Mathlib

open Matrix MeasureTheory Filter Topology

noncomputable section

namespace ParallelBands

/-- The Pauli matrix `σ_x`. -/
def sigmaX : Matrix (Fin 2) (Fin 2) ℂ := !![0, 1; 1, 0]

/-- The Pauli matrix `σ_z`. -/
def sigmaZ : Matrix (Fin 2) (Fin 2) ℂ := !![1, 0; 0, -1]

/-- The two-band Hamiltonian `H(x) = x σ_z + U σ_x`. -/
def hamiltonian (U x : ℝ) : Matrix (Fin 2) (Fin 2) ℂ :=
  (x : ℂ) • sigmaZ + (U : ℂ) • sigmaX

/-- A choice, at every `x`, of two normalized eigenvectors of `H(x)` with distinct,
ordered energies. -/
structure Bands (U : ℝ) where
  lowerEnergy : ℝ → ℝ
  upperEnergy : ℝ → ℝ
  lower : ℝ → Fin 2 → ℂ
  upper : ℝ → Fin 2 → ℂ
  lower_eigen : ∀ x, hamiltonian U x *ᵥ lower x = (lowerEnergy x : ℂ) • lower x
  upper_eigen : ∀ x, hamiltonian U x *ᵥ upper x = (upperEnergy x : ℂ) • upper x
  lower_norm : ∀ x, star (lower x) ⬝ᵥ lower x = 1
  upper_norm : ∀ x, star (upper x) ⬝ᵥ upper x = 1
  ordered : ∀ x, lowerEnergy x < upperEnergy x

/-- The energy difference between the two bands at `x`. -/
def Bands.gap {U : ℝ} (B : Bands U) (x : ℝ) : ℝ := B.upperEnergy x - B.lowerEnergy x

/-- The squared modulus of the interband matrix element of `σ_z` at `x`. -/
def Bands.strength {U : ℝ} (B : Bands U) (x : ℝ) : ℝ :=
  ‖star (B.lower x) ⬝ᵥ (sigmaZ *ᵥ B.upper x)‖ ^ 2

/-- The interband strength `W(w)` integrated over all `x` whose gap is at most `w`. -/
def Bands.integrated {U : ℝ} (B : Bands U) (w : ℝ) : ℝ :=
  ∫ x in {x | B.gap x ≤ w}, B.strength x

/-- A normalized eigenvector `v` of `H(x)` with real energy `E` satisfies `E² = x² + U²`,
`U v₁ = (E - x) v₀` and `2E(E - x)|v₀|² = U²`. -/
theorem eigenstate_relations {U x E : ℝ} {v : Fin 2 → ℂ}
    (h : hamiltonian U x *ᵥ v = (E : ℂ) • v) (hn : star v ⬝ᵥ v = 1) :
    E ^ 2 = x ^ 2 + U ^ 2 ∧ (U : ℂ) * v 1 = ((E - x : ℝ) : ℂ) * v 0 ∧
      2 * E * (E - x) * Complex.normSq (v 0) = U ^ 2 := by
  have h0 := congrFun h 0
  have h1 := congrFun h 1
  simp [hamiltonian, sigmaX, sigmaZ, Matrix.mulVec, dotProduct, Fin.sum_univ_two] at h0 h1
  have hn' : Complex.normSq (v 0) + Complex.normSq (v 1) = 1 := by
    have := congrArg Complex.re hn
    simp only [dotProduct, Fin.sum_univ_two, Pi.star_apply, Complex.star_def, Complex.add_re,
      Complex.mul_re, Complex.conj_re, Complex.conj_im, Complex.one_re] at this
    rw [Complex.normSq_apply, Complex.normSq_apply]
    linarith
  -- if `E² ≠ x² + U²`, the eigenvalue equations force both components to vanish
  have hE : E ^ 2 = x ^ 2 + U ^ 2 := by
    by_contra hne
    have hc : (E : ℂ) ^ 2 - ((x : ℂ) ^ 2 + (U : ℂ) ^ 2) ≠ 0 := by
      intro h2
      apply hne
      exact_mod_cast sub_eq_zero.mp h2
    have z0 : v 0 = 0 := (mul_eq_zero.mp (by
      linear_combination (-(E : ℂ) - x) * h0 - (U : ℂ) * h1)).resolve_left hc
    have z1 : v 1 = 0 := (mul_eq_zero.mp (by
      linear_combination (-(E : ℂ) + x) * h1 - (U : ℂ) * h0)).resolve_left hc
    simp [z0, z1] at hn'
  have hr : (U : ℂ) * v 1 = ((E - x : ℝ) : ℂ) * v 0 := by
    push_cast
    linear_combination h0
  have hq := congrArg Complex.normSq hr
  simp only [Complex.normSq_mul, Complex.normSq_ofReal] at hq
  exact ⟨hE, hr, by linear_combination U ^ 2 * hn' - hq + Complex.normSq (v 0) * hE⟩

/-- The band energies are `∓√(x² + U²)` and the gap is `2√(x² + U²)`. -/
theorem Bands.energies {U : ℝ} (B : Bands U) (x : ℝ) :
    B.lowerEnergy x = -√(x ^ 2 + U ^ 2) ∧ B.upperEnergy x = √(x ^ 2 + U ^ 2) ∧
      B.gap x = 2 * √(x ^ 2 + U ^ 2) := by
  have h1 := (eigenstate_relations (B.lower_eigen x) (B.lower_norm x)).1
  have h2 := (eigenstate_relations (B.upper_eigen x) (B.upper_norm x)).1
  have ho := B.ordered x
  have hp : (B.upperEnergy x - B.lowerEnergy x) * (B.lowerEnergy x + B.upperEnergy x) = 0 := by
    linear_combination h2 - h1
  have hs := (mul_eq_zero.mp hp).resolve_left (sub_pos.mpr ho).ne'
  have hu : √(x ^ 2 + U ^ 2) = B.upperEnergy x := by
    rw [← h2]
    exact Real.sqrt_sq (by linarith)
  rw [Bands.gap, hu]
  exact ⟨by linarith, rfl, by linarith⟩

/-- For `U ≠ 0` the squared interband element of `σ_z` is `U² / (x² + U²)`. -/
theorem Bands.strength_eq {U : ℝ} (B : Bands U) (hU : U ≠ 0) (x : ℝ) :
    B.strength x = U ^ 2 / (x ^ 2 + U ^ 2) := by
  obtain ⟨-, hu, wu⟩ := eigenstate_relations (B.lower_eigen x) (B.lower_norm x)
  obtain ⟨h2, hv, wv⟩ := eigenstate_relations (B.upper_eigen x) (B.upper_norm x)
  obtain ⟨e1, e2, -⟩ := B.energies x
  have hs : B.lowerEnergy x + B.upperEnergy x = 0 := by linarith
  have hE : B.lowerEnergy x * B.upperEnergy x = -(x ^ 2 + U ^ 2) := by
    linear_combination B.upperEnergy x * hs - h2
  have hP : (B.lowerEnergy x - x) * (B.upperEnergy x - x) = -U ^ 2 := by
    linear_combination (B.upperEnergy x - x) * hs - h2
  have hPc : ((B.lowerEnergy x - x : ℝ) : ℂ) * ((B.upperEnergy x - x : ℝ) : ℂ)
      = -(U : ℂ) ^ 2 := by exact_mod_cast hP
  have hc : (U : ℂ) * star (B.lower x 1)
      = ((B.lowerEnergy x - x : ℝ) : ℂ) * star (B.lower x 0) := by
    have := congrArg star hu
    simpa only [star_mul', map_mul, Complex.star_def, Complex.conj_ofReal] using this
  -- both components contribute equally to the matrix element
  have hM : star (B.lower x) ⬝ᵥ (sigmaZ *ᵥ B.upper x)
      = 2 * (star (B.lower x 0) * B.upper x 0) := by
    have hx : star (B.lower x) ⬝ᵥ (sigmaZ *ᵥ B.upper x)
        = star (B.lower x 0) * B.upper x 0 - star (B.lower x 1) * B.upper x 1 := by
      simp [sigmaZ, Matrix.mulVec, dotProduct, Fin.sum_univ_two, sub_eq_add_neg]
    rw [hx]
    apply mul_left_cancel₀ (pow_ne_zero 2 (Complex.ofReal_ne_zero.mpr hU))
    linear_combination (-(U : ℂ) * B.upper x 1) * hc
      - ((B.lowerEnergy x - x : ℝ) : ℂ) * star (B.lower x 0) * hv
      - star (B.lower x 0) * B.upper x 0 * hPc
  have h4 : Complex.normSq 2 = 4 := by norm_num [Complex.normSq_apply]
  have hpos : x ^ 2 + U ^ 2 ≠ 0 := by positivity
  rw [Bands.strength, hM, ← Complex.normSq_eq_norm_sq, Complex.normSq_mul, Complex.normSq_mul,
    h4, Complex.star_def, Complex.normSq_conj, eq_div_iff hpos]
  apply mul_left_cancel₀ (pow_ne_zero 2 hU)
  generalize Complex.normSq (B.lower x 0) = a at *
  generalize Complex.normSq (B.upper x 0) = b at *
  calc U ^ 2 * (4 * (a * b) * (x ^ 2 + U ^ 2))
      = 4 * (-(x ^ 2 + U ^ 2)) * (-U ^ 2) * (a * b) := by ring
    _ = 4 * (B.lowerEnergy x * B.upperEnergy x)
          * ((B.lowerEnergy x - x) * (B.upperEnergy x - x)) * (a * b) := by rw [hE, hP]
    _ = (2 * B.lowerEnergy x * (B.lowerEnergy x - x) * a)
          * (2 * B.upperEnergy x * (B.upperEnergy x - x) * b) := by ring
    _ = U ^ 2 * U ^ 2 := by rw [wu, wv]

/-- For `U > 0` and `w ≥ 2U` the integrated strength is `2U arctan(√(w²/4 - U²)/U)`. -/
theorem Bands.integrated_eq {U w : ℝ} (B : Bands U) (hU : 0 < U) (hw : 2 * U ≤ w) :
    B.integrated w = 2 * U * Real.arctan (√(w ^ 2 / 4 - U ^ 2) / U) := by
  have ha : 0 ≤ w ^ 2 / 4 - U ^ 2 := by nlinarith
  -- the region with gap at most `w` is a symmetric interval
  have hset : {x | B.gap x ≤ w} = Set.Icc (-√(w ^ 2 / 4 - U ^ 2)) (√(w ^ 2 / 4 - U ^ 2)) := by
    ext x
    rw [Set.mem_ofPred_eq, (B.energies x).2.2, Set.mem_Icc, ← abs_le]
    constructor
    · intro h
      apply Real.abs_le_sqrt
      have h2 := pow_le_pow_left₀ (by positivity) h 2
      rw [mul_pow, Real.sq_sqrt (by positivity)] at h2
      linarith
    · intro h
      have h2 := pow_le_pow_left₀ (abs_nonneg x) h 2
      rw [sq_abs, Real.sq_sqrt ha] at h2
      have h3 : √(x ^ 2 + U ^ 2) ≤ w / 2 :=
        Real.sqrt_le_iff.mpr ⟨by linarith, by nlinarith⟩
      linarith
  have hder : ∀ x : ℝ, HasDerivAt (fun y => U * Real.arctan (y / U))
      (U ^ 2 / (x ^ 2 + U ^ 2)) x := by
    intro x
    have h : HasDerivAt (fun y => U * Real.arctan (y / U))
        (U * (1 / (1 + (x / U) ^ 2) * (1 / U))) x :=
      (((hasDerivAt_id' x).div_const U).arctan).const_mul U
    refine h.congr_deriv ?_
    field_simp
    ring
  have hcont : Continuous (fun x : ℝ => U ^ 2 / (x ^ 2 + U ^ 2)) :=
    continuous_const.div (by fun_prop) (fun x => by positivity)
  simp only [Bands.integrated, B.strength_eq hU.ne']
  rw [hset, integral_Icc_eq_integral_Ioc,
    ← intervalIntegral.integral_of_le (neg_le_self (Real.sqrt_nonneg _)),
    intervalIntegral.integral_eq_sub_of_hasDerivAt (fun x _ => hder x)
      (hcont.intervalIntegrable _ _)]
  simp only [neg_div, Real.arctan_neg]
  ring

/-- For `U > 0` the integrated strength vanishes for all `w ≤ 2U`. -/
theorem Bands.integrated_eq_zero {U w : ℝ} (B : Bands U) (hU : 0 < U) (hw : w ≤ 2 * U) :
    B.integrated w = 0 := by
  rcases hw.eq_or_lt with rfl | hlt
  · rw [B.integrated_eq hU le_rfl, show (2 * U) ^ 2 / 4 - U ^ 2 = 0 by ring,
      Real.sqrt_zero, zero_div, Real.arctan_zero, mul_zero]
  · have hset : {x | B.gap x ≤ w} = ∅ := by
      ext x
      have h : U ≤ √(x ^ 2 + U ^ 2) :=
        (le_abs_self U).trans (Real.abs_le_sqrt (by nlinarith [sq_nonneg x]))
      simp only [Set.mem_ofPred_eq, Set.mem_empty_iff_false, iff_false, not_le,
        (B.energies x).2.2]
      linarith
    simp [Bands.integrated, hset]

/-- Parallel-band spectrum: for `U > 0` and `w > 2U` the integrated strength has derivative
`4U² / (w √(w² - 4U²))`. -/
theorem Bands.hasDerivAt_integrated {U w : ℝ} (B : Bands U) (hU : 0 < U) (hw : 2 * U < w) :
    HasDerivAt B.integrated (4 * U ^ 2 / (w * √(w ^ 2 - 4 * U ^ 2))) w := by
  have hw0 : 0 < w := by linarith
  have hp : 0 < w ^ 2 / 4 - U ^ 2 := by nlinarith
  have h1 : HasDerivAt (fun y : ℝ => y ^ 2 / 4 - U ^ 2) (w / 2) w :=
    (((hasDerivAt_pow 2 w).div_const 4).sub_const (U ^ 2)).congr_deriv (by push_cast; ring)
  have h2 : HasDerivAt (fun y => 2 * U * Real.arctan (√(y ^ 2 / 4 - U ^ 2) / U))
      (2 * U * (1 / (1 + (√(w ^ 2 / 4 - U ^ 2) / U) ^ 2)
        * (w / 2 / (2 * √(w ^ 2 / 4 - U ^ 2)) / U))) w :=
    (((h1.sqrt hp.ne').div_const U).arctan).const_mul (2 * U)
  refine (h2.congr_deriv ?_).congr_of_eventuallyEq ?_
  · have ha := Real.sqrt_pos.mpr hp
    have ha2 := Real.sq_sqrt hp.le
    generalize √(w ^ 2 / 4 - U ^ 2) = a at ha ha2 ⊢
    have hroot : √(w ^ 2 - 4 * U ^ 2) = 2 * a := by
      rw [show w ^ 2 - 4 * U ^ 2 = (2 * a) ^ 2 by linear_combination -4 * ha2]
      exact Real.sqrt_sq (by positivity)
    have e : 1 + (a / U) ^ 2 = w ^ 2 / (4 * U ^ 2) := by
      rw [div_pow, ha2]
      field_simp
      ring
    rw [hroot, e]
    field_simp
  · filter_upwards [lt_mem_nhds hw] with y hy
    exact B.integrated_eq hU hy.le

/-- For `U > 0` the derivative of the integrated strength diverges to `+∞` as `w`
approaches `2U` from above. -/
theorem Bands.edge_divergence {U : ℝ} (B : Bands U) (hU : 0 < U) :
    Tendsto (deriv B.integrated) (𝓝[>] (2 * U)) atTop := by
  have hc : Continuous (fun w : ℝ => w * √(w ^ 2 - 4 * U ^ 2)) := by fun_prop
  have hz : 2 * U * √((2 * U) ^ 2 - 4 * U ^ 2) = 0 := by
    rw [show (2 * U) ^ 2 - 4 * U ^ 2 = 0 by ring, Real.sqrt_zero, mul_zero]
  have h0 := hc.tendsto (2 * U)
  simp only [hz] at h0
  have hd : Tendsto (fun w : ℝ => w * √(w ^ 2 - 4 * U ^ 2)) (𝓝[>] (2 * U)) (𝓝[>] 0) := by
    refine tendsto_nhdsWithin_iff.mpr ⟨h0.mono_left nhdsWithin_le_nhds, ?_⟩
    filter_upwards [self_mem_nhdsWithin] with w hw
    have hw' : 2 * U < w := hw
    exact mul_pos (by linarith) (Real.sqrt_pos.mpr (by nlinarith))
  refine ((tendsto_inv_nhdsGT_zero.comp hd).const_mul_atTop
    (by positivity : 0 < 4 * U ^ 2)).congr' ?_
  filter_upwards [self_mem_nhdsWithin] with w hw
  simp only [Function.comp_apply, (B.hasDerivAt_integrated hU hw).deriv, div_eq_mul_inv]

/-- For `U > 0` the integrated strength tends to `πU` as `w → ∞`. -/
theorem Bands.total_strength {U : ℝ} (B : Bands U) (hU : 0 < U) :
    Tendsto B.integrated atTop (𝓝 (Real.pi * U)) := by
  have h1 : Tendsto (fun w : ℝ => w ^ 2 / 4 + -U ^ 2) atTop atTop :=
    tendsto_atTop_add_const_right _ _
      ((tendsto_pow_atTop two_ne_zero).atTop_div_const (by norm_num))
  have h2 := (Real.tendsto_sqrt_atTop.comp h1).atTop_div_const hU
  have h3 := ((Real.tendsto_arctan_atTop.mono_right nhdsWithin_le_nhds).comp h2).const_mul (2 * U)
  rw [show 2 * U * (Real.pi / 2) = Real.pi * U by ring] at h3
  refine h3.congr' ?_
  filter_upwards [eventually_ge_atTop (2 * U)] with w hw
  simp only [Function.comp_apply, B.integrated_eq hU hw, sub_eq_add_neg]

/-- The vector `(U, E - x)` divided by its length, for `(U, E - x) ≠ 0`. -/
def eigenvector (U x E : ℝ) : Fin 2 → ℂ :=
  (((√(U ^ 2 + (E - x) ^ 2))⁻¹ : ℝ) : ℂ) • ![(U : ℂ), (E : ℂ) - x]

/-- For `U > 0` and `E² = x² + U²`, the vector `(U, E - x)` divided by its length is a
normalized eigenvector of `H(x)` with energy `E`. -/
theorem eigenvector_witness {U x E : ℝ} (hU : 0 < U) (hE : E ^ 2 = x ^ 2 + U ^ 2) :
    hamiltonian U x *ᵥ eigenvector U x E = (E : ℂ) • eigenvector U x E ∧
      star (eigenvector U x E) ⬝ᵥ eigenvector U x E = 1 := by
  have hEc : (E : ℂ) ^ 2 = (x : ℂ) ^ 2 + (U : ℂ) ^ 2 := by exact_mod_cast hE
  have hv : hamiltonian U x *ᵥ ![(U : ℂ), (E : ℂ) - x] = (E : ℂ) • ![(U : ℂ), (E : ℂ) - x] := by
    ext i
    fin_cases i
    · simp [hamiltonian, sigmaX, sigmaZ, Matrix.mulVec, dotProduct, Fin.sum_univ_two]
      ring
    · simp [hamiltonian, sigmaX, sigmaZ, Matrix.mulVec, dotProduct, Fin.sum_univ_two]
      linear_combination -hEc
  have hc : ((√(U ^ 2 + (E - x) ^ 2))⁻¹) ^ 2 * (U ^ 2 + (E - x) ^ 2) = 1 := by
    rw [inv_pow, Real.sq_sqrt (by positivity)]
    exact inv_mul_cancel₀ (by positivity)
  unfold eigenvector
  generalize (√(U ^ 2 + (E - x) ^ 2))⁻¹ = c at hc ⊢
  have hcc : (c : ℂ) ^ 2 * ((U : ℂ) ^ 2 + ((E : ℂ) - x) ^ 2) = 1 := by exact_mod_cast hc
  constructor
  · rw [Matrix.mulVec_smul, hv, smul_comm]
  · simp only [dotProduct, Fin.sum_univ_two, Pi.star_apply, Pi.smul_apply, smul_eq_mul,
      Matrix.cons_val_zero, Matrix.cons_val_one, Matrix.cons_val_fin_one, Complex.star_def,
      map_mul, map_sub, Complex.conj_ofReal]
    linear_combination hcc

/-- An explicit pair of bands for every `U > 0`. -/
def standardBands (U : ℝ) (hU : 0 < U) : Bands U where
  lowerEnergy x := -√(x ^ 2 + U ^ 2)
  upperEnergy x := √(x ^ 2 + U ^ 2)
  lower x := eigenvector U x (-√(x ^ 2 + U ^ 2))
  upper x := eigenvector U x (√(x ^ 2 + U ^ 2))
  lower_eigen x := (eigenvector_witness hU (by rw [neg_sq, Real.sq_sqrt (by positivity)])).1
  upper_eigen x := (eigenvector_witness hU (Real.sq_sqrt (by positivity))).1
  lower_norm x := (eigenvector_witness hU (by rw [neg_sq, Real.sq_sqrt (by positivity)])).2
  upper_norm x := (eigenvector_witness hU (Real.sq_sqrt (by positivity))).2
  ordered x := neg_lt_self (Real.sqrt_pos.mpr (by positivity))

end ParallelBands
```

```lean
#print axioms ParallelBands.Bands.integrated_eq_zero
#print axioms ParallelBands.Bands.edge_divergence
#print axioms ParallelBands.Bands.total_strength
```

```
'ParallelBands.Bands.integrated_eq_zero' depends on axioms: [propext, Classical.choice, Quot.sound]
'ParallelBands.Bands.edge_divergence' depends on axioms: [propext, Classical.choice, Quot.sound]
'ParallelBands.Bands.total_strength' depends on axioms: [propext, Classical.choice, Quot.sound]
```

## Where the algebra and calculus enter

`eigenstate_relations` proves the energy, ratio and weight identities. If $E^2$ were wrong, both components would vanish, contradicting normalization. `Bands.energies` factors $E_+^2-E_-^2=0$ and uses the ordering to select the signs.

`Bands.strength_eq` conjugates the lower ratio, cancels $U^2$ to obtain $2l_0^*u_0$, and multiplies the two weights in its `calc` block.

`Bands.integrated_eq` identifies the interval and applies the fundamental theorem of calculus to $U\arctan(x/U)$. `Bands.integrated_eq_zero` treats the edge and the empty region separately. `Bands.hasDerivAt_integrated` differentiates the closed form, then transfers the derivative to $W$ because the two agree near any $w>2U$. `Bands.edge_divergence` and `Bands.total_strength` take the two limits.

## Near a Bragg plane, and on a grid

In a non-interacting two-plane-wave model near a Bragg plane, $2x$ is the difference of the uncoupled energies, $U$ is the modulus of the lattice-potential coupling (its phase can be absorbed into one of the plane waves), and the interband matrix element of the momentum along the reciprocal-lattice vector $G$ is, up to sign, $\hbar|G|/2$ times that of $\sigma_z$. Where the lower band is filled and the upper empty for $x$ near $0$, $W'$ then gives the inverse-square-root shape of the parallel-band absorption edge, up to prefactors. Farther from the edge, the occupations can change with $x$ and must be included.

In code, one can sum the strengths on a uniform $x$ grid, each multiplied by the grid spacing, into gap bins. A bin from $w_1$ to $w_2$ should be compared with $W(w_2)-W(w_1)$, which stays finite even when the bin starts at $2U$.
